import Mathlib

/-!
# Misfitting spherical precipitate and surface stress in an isotropic elastic solid

A spherical precipitate sits in an isotropic, linear elastic matrix with shear modulus Gs and Poisson ratio nu > 0. Freed from the matrix, it would exceed its hole of radius a by a small linear misfit ε. For an infinite matrix, cs is the outward displacement of the matrix at the interface divided by εa, and Ks is the bulk modulus of the precipitate. Knu is the bulk modulus of the matrix, written in terms of Gs and nu.

The last theorem concerns matrix material at a traction-free plane surface with normal z. There es = ε_xx + ε_yy is the areal strain, taken as positive, and ezz is the normal strain ε_zz, given by the condition σ_zz = 0.
-/

open Real

namespace MisfittingSphericalPrecipitateAndSurfaceStress

/-- For cs = 3Ks/(3Ks + 4Gs), the pressure inside the precipitate, 3Ks(1 − cs) per unit misfit, equals the radial compressive stress in the matrix at the interface, 4Gs·cs per unit misfit. -/
theorem precipitate_pressure_eq_matrix_radial_compression (Ks Gs cs : ℝ) (hKs : 0 < Ks) (hGs : 0 < Gs) (ecs : cs = 3 * Ks / (3 * Ks + 4 * Gs)) :
    3 * Ks * (1 - cs) = 4 * Gs * cs := by
  subst ecs
  field_simp
  ring

/-- If the precipitate has the same bulk modulus Knu as the matrix, the displacement ratio 3Knu/(3Knu + 4Gs) equals (1 + nu)/(3(1 − nu)). -/
theorem displacement_ratio_for_equal_elastic_constants (nu Gs Knu : ℝ) (hnu : 0 < nu) (hGs : 0 < Gs) (hne : 3 * (1 - 2 * nu) ≠ 0)
    (hne1 : 3 * Knu + 4 * Gs ≠ 0) (hne2 : 3 * (1 - nu) ≠ 0)
    (eKnu : Knu = 2 * Gs * (1 + nu) / (3 * (1 - 2 * nu))) :
    3 * Knu / (3 * Knu + 4 * Gs) = (1 + nu) / (3 * (1 - nu)) := by
  subst eKnu
  grind

/-- With the normal strain ezz = −nu·es/(1 − nu) of a traction-free surface, the Hooke's law expression for σ_xx + σ_yy equals 2Gs(1 + nu)/(1 − nu) times the areal strain es. -/
theorem in_plane_stress_sum_at_traction_free_surface (nu Gs es ezz : ℝ) (hnu : 0 < nu) (hGs : 0 < Gs) (hes : 0 < es) (hne : 1 - nu ≠ 0)
    (hne1 : 1 - 2 * nu ≠ 0) (eezz : ezz = (-nu) * es / (1 - nu)) :
    2 * Gs * es + 4 * Gs * nu / (1 - 2 * nu) * (es + ezz) = 2 * Gs * (1 + nu) / (1 - nu) * es := by
  subst eezz
  field_simp
  ring

end MisfittingSphericalPrecipitateAndSurfaceStress
